import Mathlib

/-!
# Firing instant and read delay of a latch sense amplifier

A memory sense amplifier is a latch of two cross-coupled inverters with node voltages Va, Vb, measured from the trip point. Until the firing instant tf, a constant cell current Ic drawn from node b raises the difference Va − Vb from zero at slope ss. Firing isolates the latch from the bit lines; it then regenerates linearly, without noise. Each inverter has output conductance gB and transconductance gB + gN; dI is their mismatch current. CC is the capacitance per side: the latch node's alone if isolated, including the bit line if left connected. TT = CC/gN is the isolated latch's time constant, Vo = dI/gN its adverse offset, tt time. The read ends when the difference reaches Vo + Ww. In the waveform, uu is the difference at firing minus Vo; in the rate comparison, it is the difference itself.
-/

open Real

namespace FiringInstantAndReadDelayOf

/-- For the isolated latch, the difference of the currents into nodes a and b, divided by the node capacitance CC, equals Va − Vb minus the offset dI/gN, divided by the time constant CC/gN. -/
theorem isolated_latch_difference_rate (Va Vb gB gN dI CC : ℝ) (hVa : 0 < Va) (hVb : 0 < Vb) (hgB : 0 < gB) (hgN : 0 < gN)
    (hdI : 0 < dI) (hCC : 0 < CC) :
    ((-(gB + gN)) * Vb - gB * Va - dI / 2 - ((-(gB + gN)) * Va - gB * Vb + dI / 2)) / CC = (Va - Vb - dI / gN) / (CC / gN) := by
  field_simp
  ring

/-- The waveform v = Vo + uu·exp((tt − tf)/TT) satisfies the regeneration equation: its derivative with respect to the time tt is (v − Vo)/TT. -/
theorem exponential_waveform_solves_regeneration_equation (tt TT Vo tf uu : ℝ) (htt : 0 < tt) (hTT : 0 < TT) (hVo : 0 < Vo) (htf : 0 < tf)
    (huu : 0 < uu) :
    deriv (fun tt ↦ Vo + uu * exp ((tt - tf) / TT)) tt = (Vo + uu * exp ((tt - tf) / TT) - Vo) / TT := by
  have hder : HasDerivAt (fun tt ↦ Vo + uu * exp ((tt - tf) / TT)) _ tt :=
    ((((hasDerivAt_id' _).sub_const tf).div_const TT).exp.const_mul uu).const_add Vo
  rw [hder.deriv]
  ring

/-- Where the net initial signal ss·tf − Vo is nonzero, the total delay tf + TT·ln(Ww/(ss·tf − Vo)) has the derivative 1 − ss·TT/(ss·tf − Vo) with respect to the firing instant tf. -/
theorem delay_derivative_wrt_firing_instant (ss TT Vo Ww tf : ℝ) (hss : 0 < ss) (hTT : 0 < TT) (hVo : 0 < Vo) (hWw : 0 < Ww)
    (htf : 0 < tf) (hne : ss * tf - Vo ≠ 0) :
    deriv (fun tf ↦ tf + TT * log (Ww / (ss * tf - Vo))) tf = 1 - ss * TT / (ss * tf - Vo) := by
  have hder : HasDerivAt (fun tf ↦ tf + TT * log (Ww / (ss * tf - Vo))) _ tf :=
    (hasDerivAt_id' _).fun_add ((((hasDerivAt_const _ Ww).fun_div (((hasDerivAt_id' _).const_mul ss).sub_const Vo) hne).log (by positivity)).const_mul TT)
  rw [hder.deriv]
  field_simp
  ring

/-- For firing at tf = Vo/ss + TT, one time constant after the voltage difference passes the offset, the expression for the total delay equals Vo/ss + TT + TT·ln(Ww/(ss·TT)). -/
theorem delay_when_fired_one_time_constant_past_offset (ss TT Vo Ww : ℝ) (hss : 0 < ss) (hTT : 0 < TT) (hVo : 0 < Vo) (hWw : 0 < Ww)
    (hne : ss * (Vo / ss + TT) - Vo ≠ 0) :
    Vo / ss + TT + TT * log (Ww / (ss * (Vo / ss + TT) - Vo)) = Vo / ss + TT + TT * log (Ww / (ss * TT)) := by
  field_simp
  ring

/-- At a voltage difference uu, the latch rate (uu − Vo)/TT minus the bit-line rate ss equals the excess of uu over the crossing level Vo + ss·TT, divided by TT. -/
theorem latch_rate_minus_bit_line_rate (ss TT Vo uu : ℝ) (hss : 0 < ss) (hTT : 0 < TT) (hVo : 0 < Vo) (huu : 0 < uu) :
    (uu - Vo) / TT - ss = (uu - (Vo + ss * TT)) / TT := by
  field_simp
  ring

/-- For a latch left connected to the bit lines, with Ic still drawn from node b, the difference of the node currents divided by the full capacitance CC equals the bit-line slope Ic/CC plus the regeneration term (Va − Vb − dI/gN)/(CC/gN). -/
theorem connected_latch_difference_rate (Va Vb gB gN dI CC Ic : ℝ) (hVa : 0 < Va) (hVb : 0 < Vb) (hgB : 0 < gB) (hgN : 0 < gN)
    (hdI : 0 < dI) (hCC : 0 < CC) (hIc : 0 < Ic) :
    ((-(gB + gN)) * Vb - gB * Va - dI / 2 - ((-(gB + gN)) * Va - gB * Vb + dI / 2 - Ic)) / CC = Ic / CC + (Va - Vb - dI / gN) / (CC / gN) := by
  field_simp
  ring

end FiringInstantAndReadDelayOf
